import Mathlib

/-!
# Coupled-cluster roots and iterations for two electrons in two orbitals

Two electrons occupy two orthonormal orbitals of opposite mirror symmetry, π and π*. The nuclei are fixed, and the Hamiltonian H is real, spin-independent and mirror-symmetric. The even determinants |0⟩ (π²) and |D⟩ (π*²) have mean energies E₀ and E_D. Dl = (E_D−E₀)/2 is half their gap and Kx = ⟨D|H|0⟩ their coupling, both positive; Rs = √(Dl²+Kx²).

The coupled-cluster state |0⟩+t|D⟩ has amplitude t and residual ff = f(t) = Kx+2·Dl·t−Kx·t². The amplitude equation f(t) = 0 has roots tms = (Dl−Rs)/Kx (ground state, meaning lowest even state) and tps = (Dl+Rs)/Kx (doubly excited state). Jac is the Jacobian df/dt. Newt is the amplitude after one Newton step from t, and Fixd the amplitude after one step with the fixed denominator 2·Dl.

With |D⟩ as reference, the state |D⟩+sv|0⟩ has amplitude sv and residual gg = g(sv) = Kx−2·Dl·sv−Kx·sv².
-/

open Real

namespace CoupledClusterRootsAndIterationsFor

/-- The amplitudes of the ground state and the doubly excited state add up to 2·Dl/Kx. -/
theorem sum_of_amplitude_roots (Dl Kx Rs tms tps : ℝ) (hDl : 0 < Dl) (hKx : 0 < Kx) (eRs : Rs = √(Dl ^ 2 + Kx ^ 2))
    (etms : tms = (Dl - Rs) / Kx) (etps : tps = (Dl + Rs) / Kx) :
    tms + tps = 2 * Dl / Kx := by
  subst etps etms eRs
  ring

/-- The Jacobian, the derivative of the residual f with respect to the amplitude t, equals 2·Dl − 2·Kx·t. -/
theorem jacobian_linear_in_amplitude (Dl Kx t Jac : ℝ) (hDl : 0 < Dl) (hKx : 0 < Kx)
    (eJac : Jac = deriv (fun t ↦ Kx + 2 * Dl * t - Kx * t ^ 2) t) :
    Jac = 2 * Dl - 2 * Kx * t := by
  subst eJac
  have hder : HasDerivAt (fun t ↦ Kx + 2 * Dl * t - Kx * t ^ 2) _ t :=
    (((hasDerivAt_id' _).const_mul (2 * Dl)).const_add Kx).fun_sub (((hasDerivAt_id' _).fun_pow 2).const_mul Kx)
  rw [hder.deriv]
  ring

/-- At the ground-state root, the Jacobian equals 2·Rs. -/
theorem jacobian_at_ground_root (Dl Kx Rs tms : ℝ) (hDl : 0 < Dl) (hKx : 0 < Kx) (eRs : Rs = √(Dl ^ 2 + Kx ^ 2))
    (etms : tms = (Dl - Rs) / Kx) :
    deriv (fun t ↦ Kx + 2 * Dl * t - Kx * t ^ 2) tms = 2 * Rs := by
  subst etms eRs
  have hder : HasDerivAt (fun t ↦ Kx + 2 * Dl * t - Kx * t ^ 2) _ ((Dl - √(Dl ^ 2 + Kx ^ 2)) / Kx) :=
    (((hasDerivAt_id' _).const_mul (2 * Dl)).const_add Kx).fun_sub (((hasDerivAt_id' _).fun_pow 2).const_mul Kx)
  rw [hder.deriv]
  grind

/-- At the root of the doubly excited state, the Jacobian equals −2·Rs. -/
theorem jacobian_at_excited_root (Dl Kx Rs tps : ℝ) (hDl : 0 < Dl) (hKx : 0 < Kx) (eRs : Rs = √(Dl ^ 2 + Kx ^ 2))
    (etps : tps = (Dl + Rs) / Kx) :
    deriv (fun t ↦ Kx + 2 * Dl * t - Kx * t ^ 2) tps = (-2) * Rs := by
  subst etps eRs
  have hder : HasDerivAt (fun t ↦ Kx + 2 * Dl * t - Kx * t ^ 2) _ ((Dl + √(Dl ^ 2 + Kx ^ 2)) / Kx) :=
    (((hasDerivAt_id' _).const_mul (2 * Dl)).const_add Kx).fun_sub (((hasDerivAt_id' _).fun_pow 2).const_mul Kx)
  rw [hder.deriv]
  grind

/-- Where the Jacobian is nonzero, one Newton step for the amplitude equation takes t to (t² + 1)/(2·(t − Dl/Kx)). -/
theorem newton_step_closed_form (Dl Kx t Jac ff Newt : ℝ) (hDl : 0 < Dl) (hKx : 0 < Kx) (hne : Jac ≠ 0)
    (hne1 : 2 * (t - Dl / Kx) ≠ 0)
    (eJac : Jac = deriv (fun t ↦ Kx + 2 * Dl * t - Kx * t ^ 2) t)
    (eff : ff = Kx + 2 * Dl * t - Kx * t ^ 2) (eNewt : Newt = t - ff / Jac) :
    Newt = (t ^ 2 + 1) / (2 * (t - Dl / Kx)) := by
  subst eNewt eff eJac
  have hder : HasDerivAt (fun t ↦ Kx + 2 * Dl * t - Kx * t ^ 2) _ t :=
    (((hasDerivAt_id' _).const_mul (2 * Dl)).const_add Kx).fun_sub (((hasDerivAt_id' _).fun_pow 2).const_mul Kx)
  rw [hder.deriv]
  grind

/-- The fixed-denominator update t − f(t)/(2·Dl) equals Kx·(t² − 1)/(2·Dl). -/
theorem fixed_denominator_step_closed_form (Dl Kx t ff Fixd : ℝ) (hDl : 0 < Dl) (hKx : 0 < Kx)
    (eff : ff = Kx + 2 * Dl * t - Kx * t ^ 2) (eFixd : Fixd = t - ff / (2 * Dl)) :
    Fixd = Kx * (t ^ 2 - 1) / (2 * Dl) := by
  subst eFixd eff
  field_simp
  ring

/-- At the ground-state root, the derivative of the fixed-denominator update with respect to t equals 1 − Rs/Dl. -/
theorem fixed_denominator_multiplier_at_ground_root (Dl Kx Rs tms : ℝ) (hDl : 0 < Dl) (hKx : 0 < Kx) (eRs : Rs = √(Dl ^ 2 + Kx ^ 2))
    (etms : tms = (Dl - Rs) / Kx) :
    deriv (fun t ↦ t - (Kx + 2 * Dl * t - Kx * t ^ 2) / (2 * Dl)) tms = 1 - Rs / Dl := by
  subst etms eRs
  have hder : HasDerivAt (fun t ↦ t - (Kx + 2 * Dl * t - Kx * t ^ 2) / (2 * Dl)) _ ((Dl - √(Dl ^ 2 + Kx ^ 2)) / Kx) :=
    (hasDerivAt_id' _).fun_sub (((((hasDerivAt_id' _).const_mul (2 * Dl)).const_add Kx).fun_sub (((hasDerivAt_id' _).fun_pow 2).const_mul Kx)).div_const (2 * Dl))
  rw [hder.deriv]
  grind

/-- At the root of the doubly excited state, the derivative of the fixed-denominator update with respect to t equals 1 + Rs/Dl. -/
theorem fixed_denominator_multiplier_at_excited_root (Dl Kx Rs tps : ℝ) (hDl : 0 < Dl) (hKx : 0 < Kx) (eRs : Rs = √(Dl ^ 2 + Kx ^ 2))
    (etps : tps = (Dl + Rs) / Kx) :
    deriv (fun t ↦ t - (Kx + 2 * Dl * t - Kx * t ^ 2) / (2 * Dl)) tps = 1 + Rs / Dl := by
  subst etps eRs
  have hder : HasDerivAt (fun t ↦ t - (Kx + 2 * Dl * t - Kx * t ^ 2) / (2 * Dl)) _ ((Dl + √(Dl ^ 2 + Kx ^ 2)) / Kx) :=
    (hasDerivAt_id' _).fun_sub (((((hasDerivAt_id' _).const_mul (2 * Dl)).const_add Kx).fun_sub (((hasDerivAt_id' _).fun_pow 2).const_mul Kx)).div_const (2 * Dl))
  rw [hder.deriv]
  grind

/-- For nonzero t, the residual for reference |D⟩ at the amplitude 1/t is related to the residual for reference |0⟩ by g(1/t) = −f(t)/t². -/
theorem excited_reference_residual_at_reciprocal_amplitude (Dl Kx t ff : ℝ) (hDl : 0 < Dl) (hKx : 0 < Kx) (hne : t ≠ 0) (hne1 : t ^ 2 ≠ 0)
    (eff : ff = Kx + 2 * Dl * t - Kx * t ^ 2) :
    Kx - 2 * Dl * (1 / t) - Kx * (1 / t) ^ 2 = (-ff) / t ^ 2 := by
  subst eff
  field_simp
  ring

/-- The residual for reference |0⟩ at the amplitude −sv equals the residual for reference |D⟩ at sv: f(−sv) = g(sv). -/
theorem residuals_agree_at_opposite_amplitudes (Dl Kx sv gg : ℝ) (hDl : 0 < Dl) (hKx : 0 < Kx)
    (egg : gg = Kx - 2 * Dl * sv - Kx * sv ^ 2) :
    Kx + 2 * Dl * (-sv) - Kx * (-sv) ^ 2 = gg := by
  subst egg
  ring

/-- With |D⟩ as reference, and where the derivative of g with respect to sv is nonzero, one Newton step takes sv to (sv² + 1)/(2·(sv + Dl/Kx)). -/
theorem excited_reference_newton_step_closed_form (Dl Kx sv gg : ℝ) (hDl : 0 < Dl) (hKx : 0 < Kx)
    (hne : deriv (fun sv ↦ Kx - 2 * Dl * sv - Kx * sv ^ 2) sv ≠ 0)
    (hne1 : 2 * (sv + Dl / Kx) ≠ 0) (egg : gg = Kx - 2 * Dl * sv - Kx * sv ^ 2) :
    sv - gg / deriv (fun sv ↦ Kx - 2 * Dl * sv - Kx * sv ^ 2) sv = (sv ^ 2 + 1) / (2 * (sv + Dl / Kx)) := by
  subst egg
  have hder : HasDerivAt (fun sv ↦ Kx - 2 * Dl * sv - Kx * sv ^ 2) _ sv :=
    (((hasDerivAt_id' _).const_mul (2 * Dl)).const_sub Kx).fun_sub (((hasDerivAt_id' _).fun_pow 2).const_mul Kx)
  rw [hder.deriv]
  grind

end CoupledClusterRootsAndIterationsFor
